import Mathlib

/-!
# Valley splitting statistics of a quantum dot in a disordered silicon well

A quantum dot with density exp(−r²/l0²)/(π·l0²), l0 being its 1/e radius, is moved across a silicon well. Its valley splitting is E_v = 2|Δ|, where Δ is a uniform interface coupling Δ₀ plus zero-mean circular complex Gaussian white alloy noise averaged over the dot. Map averages equal disorder averages. The symbol s0 is the standard deviation of Δ, so s0² = ⟨|Δ − Δ₀|²⟩, and q = |Δ₀|²/s0².

The following results of this model are taken as given. The number of zeros of E_v per area is n = exp(−q)/(2π·l0²). The mean-square splitting is ε² = 4·s0²·(1 + q). The mean-square gradient of E_v with respect to dot position is g² = 4·s0²/l0². The standard deviation of E_v² divided by its mean is v = √(1 + 2q)/(1 + q). Define Q = 2π·n·ε²/g².
-/

open Real

namespace ValleySplittingStatisticsOfAQuantum

/-- For positive q, s0 and l0, inserting the expressions for n, ε² and g² into Q = 2π·n·ε²/g² gives (1 + q)·exp(−q). The disorder strength s0 and the dot radius l0 cancel. -/
theorem zero_density_splitting_slope_combination_depends_only_on_coupling_ratio (q s0 l0 : ℝ) (hq : 0 < q) (hs0 : 0 < s0) (hl0 : 0 < l0) :
    2 * π * (exp (-q) / (2 * π * l0 ^ 2)) * 4 * s0 ^ 2 * (1 + q) / (4 * s0 ^ 2 / l0 ^ 2) = (1 + q) * exp (-q) := by
  field_simp

/-- For q > 0, the derivative of Q = (1 + q)·exp(−q) with respect to the squared ratio q of interface coupling to disorder is −q·exp(−q). -/
theorem deriv_of_zero_density_splitting_slope_combination (q : ℝ) (hq : 0 < q) :
    deriv (fun q ↦ (1 + q) * exp (-q)) q = (-q) * exp (-q) := by
  have hder : HasDerivAt (fun q ↦ (1 + q) * exp (-q)) _ q :=
    ((hasDerivAt_id' _).const_add 1).fun_mul (hasDerivAt_id' _).fun_neg.exp
  rw [hder.deriv]
  ring

/-- For q > 0, the derivative of ln v with respect to q is −q/((1 + q)(1 + 2q)), where v = √(1 + 2q)/(1 + q) is the relative spread of the squared valley splitting. -/
theorem deriv_of_log_relative_spread_of_squared_splitting (q : ℝ) (hq : 0 < q) :
    deriv (fun q ↦ log (√(1 + 2 * q) / (1 + q))) q = (-q) / ((1 + q) * (1 + 2 * q)) := by
  have hder : HasDerivAt (fun q ↦ log (√(1 + 2 * q) / (1 + q))) _ q :=
    (((((hasDerivAt_id' _).const_mul 2).const_add 1).sqrt (by positivity)).fun_div ((hasDerivAt_id' _).const_add 1) (by positivity)).log (by positivity)
  rw [hder.deriv]
  field_simp
  rw [Real.sq_sqrt (by positivity)]
  ring

end ValleySplittingStatisticsOfAQuantum
